import Mathlib

/-!
# Etch rates of Si(110) and Si(100) with an adsorbing additive

Silicon is etched at fixed temperature in aqueous KOH of fixed concentration that contains dissolved tert-butanol. The additive concentration x is uniform up to the surface. On each face, the additive adsorbs on equivalent, independent sites, one molecule per site, and the coverage is set by the balance of adsorption and desorption. Covered sites do not etch, and uncovered sites etch as they do without the additive.

The additive-free etch rates normal to the (110) and (100) faces are u and v, and the adsorption constants of the additive on these faces are p and q, respectively. In this model the etch rates are u/(1 + p x) for (110) and v/(1 + q x) for (100).
-/

open Real

namespace EtchRatesOfSiAndSi

/-- At the additive concentration (u − v)/(v p − u q), the (110) and (100) faces have equal etch rates, provided that none of the denominators is zero. -/
theorem etch_rates_eq_at_crossing_concentration (u v p q : ℝ) (hu : 0 < u) (hv : 0 < v) (hp : 0 < p) (hq : 0 < q)
    (hne : 1 + p * ((u - v) / (v * p - u * q)) ≠ 0) (hne1 : v * p - u * q ≠ 0)
    (hne2 : 1 + q * ((u - v) / (v * p - u * q)) ≠ 0) :
    u / (1 + p * ((u - v) / (v * p - u * q))) = v / (1 + q * ((u - v) / (v * p - u * q))) := by
  grind

/-- The derivative of the ratio of the (110) etch rate to the (100) etch rate with respect to the additive concentration x is u (q − p)/(v (1 + p x)²). -/
theorem deriv_etch_rate_ratio (x u v p q : ℝ) (hx : 0 < x) (hu : 0 < u) (hv : 0 < v) (hp : 0 < p) (hq : 0 < q) :
    deriv (fun x ↦ u * (1 + q * x) / (v * (1 + p * x))) x = u * (q - p) / (v * (1 + p * x) ^ 2) := by
  have hder : HasDerivAt (fun x ↦ u * (1 + q * x) / (v * (1 + p * x))) _ x :=
    ((((hasDerivAt_id' _).const_mul q).const_add 1).const_mul u).fun_div ((((hasDerivAt_id' _).const_mul p).const_add 1).const_mul v) (by positivity)
  rw [hder.deriv]
  field_simp
  ring

end EtchRatesOfSiAndSi
